import Mathlib

/-!
# Correcting a scratch fraction for classifier errors

A classifier labels images, each showing one defect, as "scratch" or "other". Each defect is independently a scratch with probability qv. Given the true classes, labels are independent: a scratch is labelled "scratch" with probability sv, any other defect with probability fv. These rates are known constants with 0 < fv < sv < 1. Their separation is dv = sv − fv, and rv = fv + dv·qv is the probability of a "scratch" label. From m images with K "scratch" labels, the corrected estimate of the scratch fraction is (K/m − fv)/dv. The classifier's contribution to its one-image variance is wv = [qv·sv·(1 − sv) + (1 − qv)·fv·(1 − fv)]/dv². The variable z is the argument of the probability generating function of K, whose derivative with respect to z at z = 1 is the mean of K.
-/

open Real

namespace CorrectingAScratchFractionForClassifier

/-- The bias rv − qv of the raw label equals the probability of a false alarm, (1 − qv)·fv, minus the probability of a missed scratch, qv·(1 − sv). -/
theorem raw_label_bias_eq_false_alarms_minus_misses (qv sv fv dv rv : ℝ) (hqv : 0 < qv) (hsv : 0 < sv) (hfv : 0 < fv) (edv : dv = sv - fv)
    (erv : rv = fv + dv * qv) :
    rv - qv = (1 - qv) * fv - qv * (1 - sv) := by
  subst erv edv
  ring

/-- For dv ≠ 1, the bias rv − qv of the raw label equals 1 − dv times the difference between the crossover fraction fv/(1 − dv) and the true fraction qv. -/
theorem raw_label_bias_proportional_to_distance_from_crossover (qv sv fv dv rv : ℝ) (hqv : 0 < qv) (hsv : 0 < sv) (hfv : 0 < fv) (hne : 1 - dv ≠ 0)
    (edv : dv = sv - fv) (erv : rv = fv + dv * qv) :
    rv - qv = (1 - dv) * (fv / (1 - dv) - qv) := by
  subst erv edv
  field_simp
  ring

/-- For one image, the corrected estimate takes the values −fv/dv and (1 − fv)/dv. Their squared deviations from qv, weighted with the probabilities 1 − rv and rv, sum to rv·(1 − rv)/dv². -/
theorem one_image_corrected_estimate_variance (qv sv fv dv rv : ℝ) (hqv : 0 < qv) (hsv : 0 < sv) (hfv : 0 < fv) (hne : dv ≠ 0)
    (hne1 : dv ^ 2 ≠ 0) (edv : dv = sv - fv) (erv : rv = fv + dv * qv) :
    (1 - rv) * ((-fv) / dv - qv) ^ 2 + rv * ((1 - fv) / dv - qv) ^ 2 = rv * (1 - rv) / dv ^ 2 := by
  subst erv edv
  field_simp
  ring

/-- The one-image variance rv·(1 − rv)/dv² is the sum of the variance qv·(1 − qv) of the true class and the classifier's contribution wv. -/
theorem one_image_variance_splits_into_class_and_classifier_parts (qv sv fv dv rv wv : ℝ) (hqv : 0 < qv) (hsv : 0 < sv) (hfv : 0 < fv) (hne : dv ^ 2 ≠ 0)
    (edv : dv = sv - fv) (erv : rv = fv + dv * qv)
    (ewv : wv = (qv * sv * (1 - sv) + (1 - qv) * fv * (1 - fv)) / dv ^ 2) :
    rv * (1 - rv) / dv ^ 2 = qv * (1 - qv) + wv := by
  subst ewv erv edv
  grind

/-- For a fixed set of two scratches and three other defects, the mean number of "scratch" labels is taken as the derivative of the generating function (1 − sv + sv·z)²·(1 − fv + fv·z)³ at z = 1. Dividing it by 5, subtracting fv and dividing by dv gives the set's true scratch fraction, 2/5. -/
theorem corrected_mean_count_for_two_scratches_among_five (sv fv dv : ℝ) (hsv : 0 < sv) (hfv : 0 < fv) (hne : dv ≠ 0) (edv : dv = sv - fv) :
    (deriv (fun z ↦ (1 - sv + sv * z) ^ 2 * (1 - fv + fv * z) ^ 3) 1 / 5 - fv) / dv = 2 / 5 := by
  subst edv
  have hder : HasDerivAt (fun z ↦ (1 - sv + sv * z) ^ 2 * (1 - fv + fv * z) ^ 3) _ 1 :=
    ((((hasDerivAt_id' _).const_mul sv).const_add (1 - sv)).fun_pow 2).fun_mul ((((hasDerivAt_id' _).const_mul fv).const_add (1 - fv)).fun_pow 3)
  rw [hder.deriv]
  field_simp
  ring

end CorrectingAScratchFractionForClassifier
